import Mathlib

/-!
# Prefactors and scaled variables for the thermal Casimir–Polder potential of a molecule at a perfect conductor

A molecule with equally populated sublevels is at distance zz from a plane perfect conductor, in equilibrium thermal radiation. Its Casimir–Polder potential is the distance-dependent second-order dipole energy shift, a sum of Matsubara and resonant terms. The reflected-field response at angular frequency ω has trace f(u)/(8π·ee·zz³), where u = 2·zz·ω/cc and f(u) = exp(iu)(1 − iu − u²/2).

Here ee is the vacuum permittivity, cc the speed of light, hb the reduced Planck constant and kT the thermal energy. One upward transition has angular frequency w and dipole strength dd², averaged over initial and summed over final sublevels. Its polarisability at imaginary frequency i·xi is α = 2·w·dd²/(3·hb·(w² + xi²)). The scaled temperature is τ = 4π·zz·kT/(hb·cc); the scaled frequencies are x = 2·zz·w/cc and y = 2·zz·xi/cc. The transition's temperature-independent near-zone potential is U⁰ = −dd²/(48π·ee·zz³). The theorems are algebraic identities with all variables positive.
-/

open Real

namespace PrefactorsAndScaledVariablesForThe

/-- The prefactor dd²/(3π) of the second-order shift, multiplied by the factor 1/(8π·ee·zz³) of the response trace, equals |U⁰|·2/π. -/
theorem shift_prefactor_eq_near_zone_magnitude_mul_two_div_pi (zz ee dd : ℝ) (hzz : 0 < zz) (hee : 0 < ee) (hdd : 0 < dd) :
    dd ^ 2 / (3 * π) / (8 * π * ee * zz ^ 3) = dd ^ 2 / (48 * π * ee * zz ^ 3) * 2 / π := by
  ring

/-- The ratio τ/(πx) equals 2·kT/(hb·w), twice the thermal energy divided by the transition energy. -/
theorem scaled_temperature_div_pi_x_eq_twice_energy_ratio (zz w kT hb cc : ℝ) (hzz : 0 < zz) (hw : 0 < w) (hkT : 0 < kT) (hhb : 0 < hb)
    (hcc : 0 < cc) :
    4 * π * zz * kT / (hb * cc) / (π * 2 * zz * w / cc) = 2 * kT / (hb * w) := by
  field_simp
  ring

/-- The coefficient kT·α/(8π·ee·zz³), which multiplies −f(iy) in the Matsubara term at frequency xi, equals |U⁰|·(2/π)·τ·x/(x² + y²). -/
theorem matsubara_coefficient_in_scaled_variables (zz ee dd w xi kT hb cc : ℝ) (hzz : 0 < zz) (hee : 0 < ee) (hdd : 0 < dd) (hw : 0 < w)
    (hxi : 0 < xi) (hkT : 0 < kT) (hhb : 0 < hb) (hcc : 0 < cc) :
    kT * (2 * w * dd ^ 2 / (3 * hb * (w ^ 2 + xi ^ 2))) / (8 * π * ee * zz ^ 3) = dd ^ 2 / (48 * π * ee * zz ^ 3) * (2 / π) * (4 * π * zz * kT / (hb * cc)) * (2 * zz * w / cc) / ((2 * zz * w / cc) ^ 2 + (2 * zz * xi / cc) ^ 2) := by
  field_simp
  ring

end PrefactorsAndScaledVariablesForThe
